import Mathlib

/-!
# Reflection and absorption of light by a thin film treated as a current sheet

A light pulse strikes a free-standing film at normal incidence. The film's thickness d is far below the wavelength, so it acts as a sheet carrying the current J·d per unit width, with J the current density. Units are Gaussian, cs is the speed of light and t is time (dimensionless in the example pulse). Ksheet and Ks denote J·d, and Ein is the incident electric field at the sheet. A vector potential A gives the electric field −(∂A/∂t)/cs.

The following are taken as premises. The reflected field is −2π·Ks/cs, and the transmitted field, which drives the film, is Ein − 2π·Ks/cs. A travelling wave with field E carries the energy flux cs·E²/(4π). For linear response with conductivity σ, za and zb are the real and imaginary parts of z = 2πσd/cs. The reflected and transmitted fractions are R = |z|²/|1+z|² and T = 1/|1+z|².
-/

open Real

namespace ReflectionAndAbsorptionOfLightBy

/-- For the example sheet current Ksheet = d/dt [sin t · exp(−t²)], the backward-travelling vector potential 2π·sin(t + X/cs)·exp(−(t + X/cs)²) has the electric field −2π·Ksheet/cs at the sheet position X = 0, for t > 0. -/
theorem example_reflected_field_at_sheet (t cs Ksheet : ℝ) (ht : 0 < t) (hcs : 0 < cs)
    (eKsheet : Ksheet = deriv (fun t ↦ sin t * exp (-t ^ 2)) t) :
    (-deriv (fun t ↦ 2 * π * sin (t + 0 / cs) * exp (-(t + 0 / cs) ^ 2)) t) / cs = (-2) * π * Ksheet / cs := by
  subst eKsheet
  have hder1 : HasDerivAt (fun t ↦ 2 * π * sin (t + 0 / cs) * exp (-(t + 0 / cs) ^ 2)) _ t :=
    (((hasDerivAt_id' _).add_const (0 / cs)).sin.const_mul (2 * π)).fun_mul (((hasDerivAt_id' _).add_const (0 / cs)).fun_pow 2).fun_neg.exp
  have hder2 : HasDerivAt (fun t ↦ sin t * exp (-t ^ 2)) _ t :=
    (hasDerivAt_id' _).sin.fun_mul ((hasDerivAt_id' _).fun_pow 2).fun_neg.exp
  rw [hder1.deriv, hder2.deriv]
  ring

/-- For positive Ein and Ks, the incident energy flux minus the reflected and transmitted fluxes equals the sheet current times the transmitted field, which is the power per unit area delivered to the film. -/
theorem sheet_flux_loss_eq_work_on_current (cs Ein Ks : ℝ) (hcs : 0 < cs) (hEin : 0 < Ein) (hKs : 0 < Ks) :
    cs * (Ein ^ 2 - (2 * π * Ks / cs) ^ 2 - (Ein - 2 * π * Ks / cs) ^ 2) / (4 * π) = Ks * (Ein - 2 * π * Ks / cs) := by
  field_simp
  ring

/-- For 1 + z ≠ 0, the absorbed fraction 1 − R − T equals 2·Re z/|1+z|². -/
theorem absorbed_fraction_eq_two_re_z_div_abs_one_add_z_sq (za zb : ℝ) (hne : (1 + za) ^ 2 + zb ^ 2 ≠ 0) :
    1 - (za ^ 2 + zb ^ 2 + 1) / ((1 + za) ^ 2 + zb ^ 2) = 2 * za / ((1 + za) ^ 2 + zb ^ 2) := by
  field_simp
  ring

end ReflectionAndAbsorptionOfLightBy
